import Mathlib

/-!
# Shift and convergence ratios in the power method for a lattice ground state

The power method multiplies a trial state repeatedly by L − H, where H is a Hermitian lattice Hamiltonian on a finite-dimensional space and L is a real energy, the shift. Each step multiplies the component in a level of energy E by L − E. Eg is the ground-state energy, Dg > 0 the gap and Wd > 0 the width of the spectrum, so the first excited level lies at Eg + Dg and the top level at Eg + Wd. The ratio of a level, (L − E)/(L − Eg), is the factor by which its component changes per step relative to the ground component. The shift L* = (2·Eg + Dg + Wd)/2 lies midway between the first excited and top levels. The theorems are algebraic identities for these factors and ratios.
-/

open Real

namespace ShiftAndConvergenceRatiosInThe

/-- For L ≠ Eg, the ratio of the first excited level equals 1 − Dg/(L − Eg). -/
theorem first_excited_ratio_eq_one_sub_gap_fraction (L Eg Dg : ℝ) (hDg : 0 < Dg) (hne : L - Eg ≠ 0) :
    (L - (Eg + Dg)) / (L - Eg) = 1 - Dg / (L - Eg) := by
  field_simp
  ring

/-- The squared step factor of the top level minus that of the ground level equals the spectral width times the amount by which the sum of the ground and top energies exceeds 2L. -/
theorem difference_of_squared_top_and_ground_factors (L Eg Wd : ℝ) (hWd : 0 < Wd) :
    (L - (Eg + Wd)) ^ 2 - (L - Eg) ^ 2 = Wd * (Eg + (Eg + Wd) - 2 * L) := by
  ring

/-- For L ≠ Eg, the ratios of the first excited level and the top level add up to 2(L − L*)/(L − Eg). -/
theorem sum_of_first_excited_and_top_ratios (L Eg Dg Wd : ℝ) (hDg : 0 < Dg) (hWd : 0 < Wd) (hne : L - Eg ≠ 0) :
    (L - (Eg + Dg)) / (L - Eg) + (L - (Eg + Wd)) / (L - Eg) = 2 * (L - (2 * Eg + Dg + Wd) / 2) / (L - Eg) := by
  ring

/-- At the shift L*, midway between the first excited and top levels, the ratio of the first excited level equals (Wd − Dg)/(Wd + Dg). -/
theorem first_excited_ratio_at_midpoint_of_excited_spectrum (Eg Dg Wd : ℝ) (hDg : 0 < Dg) (hWd : 0 < Wd) (hne : (2 * Eg + Dg + Wd) / 2 - Eg ≠ 0) :
    ((2 * Eg + Dg + Wd) / 2 - (Eg + Dg)) / ((2 * Eg + Dg + Wd) / 2 - Eg) = (Wd - Dg) / (Wd + Dg) := by
  grind

end ShiftAndConvergenceRatiosInThe
